import Mathlib

/-!
# First-order growth of a surface ripple carrying a conserved catalyst

A surface grows along its normal at a speed v(θ) set by the local coverage θ of a catalyst that is conserved and does not diffuse. The mean coverage is y, the flat surface grows at speed w = v(y), and m = dv/dθ at y. The height rises at v√(1 + slope²).

In the first theorem, n is a bookkeeping parameter scaling the perturbation: the coverage deviation is n·p, the surface slope is n·z, and the speed is linearized to w + m·n·p.

In the second, x is lateral position, t is time, a is the ripple's initial amplitude and q its wavenumber. The angular frequency oms = q√(w·y·m) and the coverage deviation phi = −(a·oms/m) sin(oms·t) cos(q·x) are taken as hypotheses. The quantities w, m, p, z, y, x, t, a and q are assumed positive.
-/

open Real

namespace FirstOrderGrowthOfASurface

/-- The derivative of the rise rate (w + m·n·p)√(1 + (n·z)²) with respect to the perturbation size n, at n = 0, is m·p. The surface slope thus makes no first-order contribution. -/
theorem first_order_rise_rate_eq_speed_slope_mul_coverage_deviation (w m p z : ℝ) (hw : 0 < w) (hm : 0 < m) (hp : 0 < p) (hz : 0 < z) :
    deriv (fun n ↦ (w + m * n * p) * √(1 + (n * z) ^ 2)) 0 = m * p := by
  have hder : HasDerivAt (fun n ↦ (w + m * n * p) * √(1 + (n * z) ^ 2)) _ 0 :=
    ((((hasDerivAt_id' _).const_mul m).mul_const p).const_add w).fun_mul (((((hasDerivAt_id' _).mul_const z).fun_pow 2).const_add 1).sqrt (by positivity))
  rw [hder.deriv]
  norm_num

/-- For the standing ripple a cos(oms·t) cos(q·x), the time derivative of the height deviation equals m times the given coverage deviation phi. -/
theorem standing_ripple_satisfies_linearized_height_equation (x t a q w y m oms phi : ℝ) (hx : 0 < x) (ht : 0 < t) (ha : 0 < a) (hq : 0 < q)
    (hw : 0 < w) (hy : 0 < y) (hm : 0 < m) (eoms : oms = q * √(w * y * m))
    (ephi : phi = (-(a * oms / m)) * sin (oms * t) * cos (q * x)) :
    deriv (fun t ↦ a * cos (q * √(w * y * m) * t) * cos (q * x)) t = m * phi := by
  subst ephi eoms
  have hder : HasDerivAt (fun t ↦ a * cos (q * √(w * y * m) * t) * cos (q * x)) _ t :=
    (((hasDerivAt_id' _).const_mul (q * √(w * y * m))).cos.const_mul a).mul_const (cos (q * x))
  rw [hder.deriv]
  field_simp

end FirstOrderGrowthOfASurface
